import Mathlib

/-!
# Gain of uncoupled quantum dots with random filling

Neutral quantum dots, each with two electron states and two hole states in the ground level, capture electron–hole pairs at random, all at the same rate. Carriers relax to the lowest free states and do not escape to other dots, so the number of pairs per dot follows a Poisson distribution with mean n. A weak probe couples equally to the two spin channels of the ground transition.

In one spin channel, fe and fh are the occupations of the electron state and the hole state. Averaged over the dots, fg is the occupation of a ground state, and nx is the number of pairs per dot in excited levels. The relative gain gr is the gain coefficient at the probe frequency divided by its value when the ground level of every dot is full; it is negative for absorption.
-/

open Real

namespace GainOfUncoupledQuantumDotsWith

/-- In one spin channel, the emission term fe·fh minus the absorption term (1 − fe)·(1 − fh) equals fe + fh − 1. -/
theorem net_emission_of_spin_channel (fe fh : ℝ) :
    fe * fh - (1 - fe) * (1 - fh) = fe + fh - 1 := by
  ring

/-- For the ground occupation and the relative gain of randomly filled dots, the gain is twice the occupation minus one. -/
theorem relative_gain_from_ground_occupation (n fg gr : ℝ) (hn : 0 < n) (efg : fg = 1 - (1 + n / 2) * exp (-n))
    (egr : gr = 1 - (2 + n) * exp (-n)) :
    2 * fg - 1 = gr := by
  subst egr efg
  ring

/-- The derivative of the relative gain with respect to the mean number n of pairs per dot is (1 + n)·exp(−n). -/
theorem deriv_relative_gain_wrt_mean_pair_number (n : ℝ) (hn : 0 < n) :
    deriv (fun n ↦ 1 - (2 + n) * exp (-n)) n = (1 + n) * exp (-n) := by
  have hder : HasDerivAt (fun n ↦ 1 - (2 + n) * exp (-n)) _ n :=
    (((hasDerivAt_id' _).const_add 2).fun_mul (hasDerivAt_id' _).fun_neg.exp).const_sub 1
  rw [hder.deriv]
  ring

/-- The relative gain of randomly filled dots equals the mean number of pairs per dot minus one, less the mean number of pairs in excited levels. -/
theorem relative_gain_from_excited_population (n gr nx : ℝ) (hn : 0 < n) (egr : gr = 1 - (2 + n) * exp (-n))
    (enx : nx = n - 2 + (2 + n) * exp (-n)) :
    n - 1 - nx = gr := by
  subst enx egr
  ring

end GainOfUncoupledQuantumDotsWith
